import Mathlib

/-!
# Interpenetration length in the open-crack solution for an interface crack

A crack of length 2a lies between two bonded, isotropic, linearly elastic half-planes in plane strain, under remote tension σ normal to the interface. Its faces are taken to be free of traction. The shear moduli are m1 and m2. The constants k1 and k2 are 3 − 4ν for the Poisson ratio ν of each material, and km is an upper bound on both. For two identical materials, m1 is the common shear modulus and nus the common Poisson ratio.

The oscillation index ε is defined by exp(2πε) = (m1 + k1·m2)/(m2 + k2·m1), and ee = |ε| is nonzero. The interpenetration length r_c is the distance from a crack tip to the first zero of the opening met on the way from the centre to that tip. With s = π/(2|ε|), r_c/(2a) is 1/(1 + exp s) in full form and exp(−s) in short form.
-/

open Real

namespace InterpenetrationLengthInTheOpenCrack

/-- For two identical materials, the coefficient (κ + 1)/(2μ) of σ√(a² − x²) in the crack opening, with κ = 3 − 4ν, equals 4(1 − ν²)/E. Here μ is the shear modulus m1, ν is nus, and Young's modulus E is written as 2μ(1 + ν). -/
theorem opening_coefficient_of_identical_materials (m1 nus : ℝ) (hm1 : 0 < m1) (hnus : 0 < nus) :
    (3 - 4 * nus + 1) / (2 * m1) = 4 * (1 - nus ^ 2) / (2 * m1 * (1 + nus)) := by
  field_simp
  ring

/-- The relative excess of the short form exp(−s) of the interpenetration length over the full form 1/(1 + exp s) is exp(−s). -/
theorem relative_excess_of_short_interpenetration_length (s : ℝ) (hs : 0 < s) :
    (exp (-s) - 1 / (1 + exp s)) * (1 + exp s) = exp (-s) := by
  simp only [Real.exp_add, Real.exp_sub, Real.exp_neg]
  field_simp
  ring

/-- The difference between km times the denominator of exp(2πε) and its numerator equals (km·k2 − 1)·m1 + (km − k1)·m2. -/
theorem modulus_ratio_bound_difference_regrouped (k1 k2 m1 m2 km : ℝ) (hk1 : 0 < k1) (hk2 : 0 < k2) (hm1 : 0 < m1) (hm2 : 0 < m2)
    (hkm : 0 < km) :
    km * (k2 * m1 + m2) - (k1 * m2 + m1) = (km * k2 - 1) * m1 + (km - k1) * m2 := by
  ring

/-- The derivative of −π/(2|ε|), the logarithm of the short form of r_c/(2a), with respect to |ε|, multiplied by |ε|, equals π/(2|ε|). -/
theorem log_sensitivity_of_short_interpenetration_length (ee : ℝ) (hee : 0 < ee) :
    deriv (fun ee ↦ (-π) / (2 * ee)) ee * ee = π / (2 * ee) := by
  have hder : HasDerivAt (fun ee ↦ (-π) / (2 * ee)) _ ee :=
    (hasDerivAt_const _ (-π)).fun_div ((hasDerivAt_id' _).const_mul 2) (by positivity)
  rw [hder.deriv]
  field_simp
  ring

end InterpenetrationLengthInTheOpenCrack
